import Mathlib

/-!
# Silicon Etch Depth from a Closed XeF₂ Pulse

A closed charge of XeF₂ vapour etches a flat silicon film by the reaction 2 XeF₂ + Si → SiF₄ + 2 Xe. The gases are ideal, temperature and gas volume are constant, the products stay in the gas, and there is enough silicon for all the XeF₂ to react.

The starting amount of XeF₂ in moles is n, its starting pressure is pp, and the gas volume is vv. The gas constant times the temperature is rt. The exposed film area is area, and vm is the film volume, voids included, that holds one mole of silicon.

For the course in time, the gas is well mixed and each XeF₂ molecule that strikes the film is consumed with a constant probability. The time since the start is t, and k is the rate constant, the fraction of the remaining XeF₂ consumed per unit time.
-/

open Real

namespace SiliconEtchDepthFromAClosed

/-- When n/2 moles of silicon have reacted, the amounts of XeF₂, SiF₄ and Xe in the gas add up to 3/2 of the starting amount of XeF₂. -/
theorem total_gas_amount_at_full_reaction (n : ℝ) (hn : 0 < n) :
    n - 2 * (n / 2) + n / 2 + 2 * (n / 2) = 3 * n / 2 := by
  ring

/-- The etch depth calculated from a pressure rise from pp to 3·pp/2 equals the depth calculated from the starting charge with two XeF₂ molecules spent per silicon atom. -/
theorem depth_from_pressure_rise_eq_depth_from_charge (vm area pp vv rt : ℝ) (hvm : 0 < vm) (harea : 0 < area) (hpp : 0 < pp) (hvv : 0 < vv)
    (hrt : 0 < rt) :
    (3 * pp / 2 - pp) * vv * vm / (rt * area) = pp * vv * vm / (2 * rt * area) := by
  ring

/-- If the amount of XeF₂ at time t is n·exp(−k·t), its time derivative is −k times that amount. -/
theorem exponential_decay_satisfies_first_order_rate_law (n k t : ℝ) (hn : 0 < n) (hk : 0 < k) (ht : 0 < t) :
    deriv (fun t ↦ n * exp ((-k) * t)) t = (-k) * n * exp ((-k) * t) := by
  have hder : HasDerivAt (fun t ↦ n * exp ((-k) * t)) _ t :=
    ((hasDerivAt_id' _).const_mul (-k)).exp.const_mul n
  rw [hder.deriv]
  ring

end SiliconEtchDepthFromAClosed
